import Mathlib

/-!
# Levelling of a surface by surface diffusion: finite slope and temperature

A surface with isotropic surface energy levels by surface diffusion. At small slopes its height h(x,t) follows ∂h/∂t = −B ∂⁴h/∂x⁴.

For a sinusoidal profile of amplitude a and period p, the slope measure is ε = 2πa/p, with initial value ε₀. Its decay is taken to the next order in slope beyond the linear law. Here s is the time divided by the linear decay time p⁴/(16π⁴B), and C = 1/ε₀² − 3/4, taken as positive.

For the temperature dependence, the surface diffusivity is proportional to exp(−E/(kT)), with activation energy E, Boltzmann constant k and temperature T. The surface energy, atomic volume and density of mobile atoms are constant. With u = 1/T and w = E/k, B is then u·exp(−w·u) up to a constant factor.
-/

open Real

namespace LevellingOfASurfaceBySurface

/-- The squared slope measure ε² = 1/(3/4 + C·exp(2s)) satisfies the decay equation d(ε²)/ds = −2ε²(1 − 3ε²/4). -/
theorem squared_slope_decay_rate (s C : ℝ) (hs : 0 < s) (hC : 0 < C) :
    deriv (fun s ↦ 1 / (3 / 4 + C * exp (2 * s))) s = (-2) / (3 / 4 + C * exp (2 * s)) * (1 - 3 / 4 / (3 / 4 + C * exp (2 * s))) := by
  have hder : HasDerivAt (fun s ↦ 1 / (3 / 4 + C * exp (2 * s))) _ s :=
    (hasDerivAt_const _ 1).fun_div ((((hasDerivAt_id' _).const_mul 2).exp.const_mul C).const_add (3 / 4)) (by positivity)
  rw [hder.deriv]
  field_simp
  ring

/-- The apparent activation energy of B divided by k, which is −d(ln B)/d(1/T), equals E/k − T. -/
theorem apparent_activation_energy_div_k (u w : ℝ) (hu : 0 < u) (hw : 0 < w) :
    -deriv (fun u ↦ log (u * exp ((-w) * u))) u = w - 1 / u := by
  have hder : HasDerivAt (fun u ↦ log (u * exp ((-w) * u))) _ u :=
    ((hasDerivAt_id' _).fun_mul ((hasDerivAt_id' _).const_mul (-w)).exp).log (by positivity)
  rw [hder.deriv]
  field_simp
  ring

end LevellingOfASurfaceBySurface
